import Mathlib

/-!
# Fluorine radical depletion above a silicon pad: point-sink flux and etch rate on heating

Fluorine radicals diffuse steadily, without flow or volume reactions, through the half-space above an inert mask and react on an open silicon pad of radius a with reaction velocity k. Their diffusion coefficient is Dd, and their density far away is fixed. Each pad element acts as a point sink: taking up Q radicals per unit time, it changes the density at distance rho by −Q/(2π·Dd·rho).

Superposing these sinks gives, to first order in x = ka/Dd, the fractional depletion x at the pad centre, where the etch rate is then proportional to k(1 − x). Heating the wafer at fixed Dd and far density multiplies k by a factor w. With x taken at the reference temperature, the ratio of heated to reference etch rate at the centre is w(1 − w·x)/(1 − x). The theorems take this ratio and the point-sink field as given.
-/

open Real

namespace FluorineRadicalDepletionAboveASilicon

/-- For positive rho, Q and Dd, the inward diffusive flux density of the point-sink field, Dd times the derivative of −Q/(2π·Dd·rho) with respect to rho, multiplied by the hemisphere area 2π·rho², equals the uptake Q. -/
theorem point_sink_hemisphere_flux_eq_uptake (rho Q Dd : ℝ) (hrho : 0 < rho) (hQ : 0 < Q) (hDd : 0 < Dd) :
    2 * π * rho ^ 2 * Dd * deriv (fun rho ↦ (-Q) / (2 * π * Dd * rho)) rho = Q := by
  have hder : HasDerivAt (fun rho ↦ (-Q) / (2 * π * Dd * rho)) _ rho :=
    (hasDerivAt_const _ (-Q)).fun_div ((hasDerivAt_id' _).const_mul (2 * π * Dd)) (by positivity)
  rw [hder.deriv]
  field_simp
  ring

/-- For w > 0, the ratio w(1 − w·x)/(1 − x) of heated to reference etch rate at the pad centre has the derivative w(1 − w) with respect to x at x = 0. -/
theorem heated_centre_rate_ratio_slope_at_zero_depletion (w : ℝ) (hw : 0 < w) :
    deriv (fun x ↦ w * (1 - w * x) / (1 - x)) 0 = w * (1 - w) := by
  have hder : HasDerivAt (fun x ↦ w * (1 - w * x) / (1 - x)) _ 0 :=
    ((((hasDerivAt_id' _).const_mul w).const_sub 1).const_mul w).fun_div ((hasDerivAt_id' _).const_sub 1) (by positivity)
  rw [hder.deriv]
  ring

end FluorineRadicalDepletionAboveASilicon
